import Mathlib

/-!
# Peierls dimerisation of a half-filled chain: elastic cost and sensitivity of the weak-coupling gap

A chain with mean spacing aa has one electron per pσ orbital. The electrons are independent and in their ground state, and the nuclei are classical. Alternating displacements ±u give bonds of lengths aa − 2u and aa + 2u. Each bond of length r has potential energy (Kx/2)(r − ll)², with rest length ll and stiffness Kx, which excludes the response of the pσ electrons. The nearest-neighbour hopping is τ(r) = t − ax·(r − aa), so t is the hopping of the undistorted chain and ax = −dτ/dr > 0.

The dimensionless coupling is λ = 4ax²/(π·Kx·t). For λ ≪ 1, the equilibrium distortion opens a band gap of leading form (16/e)·t·exp(−π·Kx·t/(4ax²)). This form is taken as given. The theorems omit the constant factor 16/e, which does not affect logarithmic derivatives.
-/

open Real

namespace PeierlsDimerisationOfAHalfFilled

/-- The mean potential energy of a short and a long bond equals that of an undistorted bond, (Kx/2)(aa − ll)², plus the elastic cost 2·Kx·u². -/
theorem mean_bond_potential_of_dimerised_chain (u aa Kx ll : ℝ) (hu : 0 < u) (haa : 0 < aa) (hKx : 0 < Kx) (hll : 0 < ll) :
    Kx / 4 * ((aa - 2 * u - ll) ^ 2 + (aa + 2 * u - ll) ^ 2) = Kx / 2 * (aa - ll) ^ 2 + 2 * Kx * u ^ 2 := by
  ring

/-- At fixed Kx and ax, the derivative of the logarithm of the weak-coupling gap expression with respect to ln t is 1 − π·Kx·t/(4ax²), that is, 1 − 1/λ. -/
theorem weak_coupling_gap_log_derivative_wrt_hopping (t Kx ax : ℝ) (ht : 0 < t) (hKx : 0 < Kx) (hax : 0 < ax) :
    t * deriv (fun t ↦ log (t * exp ((-π) * Kx * t / (4 * ax ^ 2)))) t = 1 - π * Kx * t / (4 * ax ^ 2) := by
  have hder : HasDerivAt (fun t ↦ log (t * exp ((-π) * Kx * t / (4 * ax ^ 2)))) _ t :=
    ((hasDerivAt_id' _).fun_mul (((hasDerivAt_id' _).const_mul ((-π) * Kx)).div_const (4 * ax ^ 2)).exp).log (by positivity)
  rw [hder.deriv]
  field_simp
  ring

/-- At fixed t and Kx, the derivative of the logarithm of the weak-coupling gap expression with respect to ln ax is 2π·Kx·t/(4ax²), that is, 2/λ. -/
theorem weak_coupling_gap_log_derivative_wrt_hopping_slope (t Kx ax : ℝ) (ht : 0 < t) (hKx : 0 < Kx) (hax : 0 < ax) :
    ax * deriv (fun ax ↦ log (t * exp ((-π) * Kx * t / (4 * ax ^ 2)))) ax = 2 * π * Kx * t / (4 * ax ^ 2) := by
  have hder : HasDerivAt (fun ax ↦ log (t * exp ((-π) * Kx * t / (4 * ax ^ 2)))) _ ax :=
    (((hasDerivAt_const _ ((-π) * Kx * t)).fun_div (((hasDerivAt_id' _).fun_pow 2).const_mul 4) (by positivity)).exp.const_mul t).log (by positivity)
  rw [hder.deriv]
  field_simp
  ring

end PeierlsDimerisationOfAHalfFilled
